import Mathlib

/-!
# Karlovsky characteristic of a tunnel diode

In a tunnel diode with degenerate n and p sides, electrons tunnel elastically between the n-side conduction band and the p-side valence band. The densities of states are square roots of the distance from the band edge, the transmission is constant, and each Fermi function is linearised about its own Fermi level. The current is then I = (πC/(32kT)) · x(a − x)² for 0 ≤ x ≤ a, where C collects the constant factors of the tunnelling integral and kT is the thermal energy. Here x = qV is the elementary charge times the forward bias. The energy a is the sum of two fillings: the height of the n-side Fermi level above the conduction band edge and the depth of the p-side Fermi level below the valence band edge. At x = a the bands cease to overlap in energy.
-/

open Real

namespace KarlovskyCharacteristicOfATunnelDiode

/-- The bias-dependent factor x(a − x)² of the tunnelling current has the derivative (a − x)(a − 3x) with respect to x = qV. -/
theorem deriv_current_bias_factor (x a : ℝ) (hx : 0 < x) (ha : 0 < a) :
    deriv (fun x ↦ x * (a - x) ^ 2) x = (a - x) * (a - 3 * x) := by
  have hder : HasDerivAt (fun x ↦ x * (a - x) ^ 2) _ x :=
    (hasDerivAt_id' _).fun_mul (((hasDerivAt_id' _).const_sub a).fun_pow 2)
  rw [hder.deriv]
  ring

/-- At qV = a/3, one third of the cutoff value, the tunnelling current in units of C/(kT) is πa³/216. -/
theorem current_at_one_third_of_cutoff (a : ℝ) (ha : 0 < a) :
    π / 32 * (a / 3 * (a - a / 3) ^ 2) = π * a ^ 3 / 216 := by
  ring

/-- At qV = 2a/3, two thirds of the cutoff value, the derivative of the current's bias-dependent factor x(a − x)² with respect to x = qV is −a²/3. -/
theorem deriv_current_bias_factor_at_two_thirds_of_cutoff (a : ℝ) (ha : 0 < a) :
    deriv (fun x ↦ x * (a - x) ^ 2) (2 * a / 3) = (-a ^ 2) / 3 := by
  have hder : HasDerivAt (fun x ↦ x * (a - x) ^ 2) _ (2 * a / 3) :=
    (hasDerivAt_id' _).fun_mul (((hasDerivAt_id' _).const_sub a).fun_pow 2)
  rw [hder.deriv]
  ring

end KarlovskyCharacteristicOfATunnelDiode
